import Mathlib

/-!
# Contact and the k⁻⁴ tail of a Fermi gas in the ladder approximation

Fermions of mass mm (m) in two spin states interact with coupling g and scattering length av (a); hb is ħ. In the normal state, the ladder vertex Γ = 1/(1/g + χ), with its self-energy inserted once, gives an occupation tail C/k⁴, where C is the contact. chi is the pair propagator χ. A pair has total wavenumber qq and relative wavenumber p; kk is the ↑ particle's wavenumber, and cs the cosine of the angle between its wavevector and the total one. With inverse temperature β, en = βE and x2 = βξ₂, where E is the pair's energy and ξ₂ the ↓ particle's, measured from their chemical potentials. f and b are the Fermi and Bose functions. gi is 1/g in the ladder logarithm, but 1/a in the energy shift, where nn is the density of each spin state.
-/

open Real

namespace ContactAndTheKTailOf

/-- In units ħ = m = 1, the kinetic energy of two particles with wavevectors k and q − k equals the relative part |k − q/2|² plus the center-of-mass part q²/4. -/
theorem pair_kinetic_energy_splits_into_relative_and_center_of_mass (kk qq cs : ℝ) (hkk : 0 < kk) (hqq : 0 < qq) :
    kk ^ 2 / 2 + (kk ^ 2 - 2 * kk * qq * cs + qq ^ 2) / 2 = kk ^ 2 - kk * qq * cs + qq ^ 2 / 4 + qq ^ 2 / 4 := by
  ring

/-- For positive βE and βξ₂, the Bose and Fermi functions satisfy [b(E) + f(ξ₂)] f(E − ξ₂) = b(E)[1 − f(ξ₂)]. -/
theorem bose_fermi_occupation_identity (x2 en : ℝ) (hx2 : 0 < x2) (hen : 0 < en) (hne : exp en - 1 ≠ 0) :
    (1 / (exp en - 1) + 1 / (exp x2 + 1)) / (exp (en - x2) + 1) = (1 - 1 / (exp x2 + 1)) / (exp en - 1) := by
  simp only [Real.exp_add, Real.exp_sub, Real.exp_neg]
  field_simp
  ring

/-- For positive 1/g and χ, the derivative of the ladder logarithm ln(1 + gχ) with respect to 1/g at fixed χ is 1/(1/g + χ) − g, that is, Γ − g. -/
theorem ladder_log_deriv_eq_vertex_sub_coupling (gi chi : ℝ) (hgi : 0 < gi) (hchi : 0 < chi) :
    deriv (fun gi ↦ log (1 + chi / gi)) gi = 1 / (gi + chi) - 1 / gi := by
  have hder : HasDerivAt (fun gi ↦ log (1 + chi / gi)) _ gi :=
    (((hasDerivAt_const _ chi).fun_div (hasDerivAt_id' _) (by positivity)).const_add 1).log (by positivity)
  rw [hder.deriv]
  field_simp
  ring

/-- For a > 0 and fixed density nn per spin state, minus the derivative of the first-order energy shift per volume, 4πħ²a·nn²/m, with respect to 1/a equals ħ²C/(4πm), where C stands for the dilute-gas expression 16π²a²·nn². -/
theorem first_order_energy_shift_deriv_eq_dilute_contact_term (gi mm hb nn : ℝ) (hgi : 0 < gi) (hmm : 0 < mm) (hhb : 0 < hb) (hnn : 0 < nn) :
    -deriv (fun gi ↦ 4 * π * hb ^ 2 * nn ^ 2 / (mm * gi)) gi = hb ^ 2 * (16 * π ^ 2 * nn ^ 2 / gi ^ 2) / (4 * π * mm) := by
  have hder : HasDerivAt (fun gi ↦ 4 * π * hb ^ 2 * nn ^ 2 / (mm * gi)) _ gi :=
    (hasDerivAt_const _ (4 * π * hb ^ 2 * nn ^ 2)).fun_div ((hasDerivAt_id' _).const_mul mm) (by positivity)
  rw [hder.deriv]
  field_simp
  ring

/-- For a > 0, the residue 8πħ⁴/(m²a) of the vertex at the dimer pole, divided by the square of the energy denominator (ħ²/m)(p² + 1/a²), equals 8πa³/(1 + p²a²)², the dimer's distribution of relative momentum. -/
theorem dimer_residue_over_squared_denominator_eq_momentum_distribution (p av mm hb : ℝ) (hp : 0 < p) (hav : 0 < av) (hmm : 0 < mm) (hhb : 0 < hb) :
    8 * π * hb ^ 4 / (mm ^ 2 * av) / (hb ^ 2 / mm * (p ^ 2 + 1 / av ^ 2)) ^ 2 = 8 * π * av ^ 3 / (1 + p ^ 2 * av ^ 2) ^ 2 := by
  field_simp
  ring

end ContactAndTheKTailOf
